import Mathlib

/-!
# Ion survival at a surface with an exponential neutralisation rate

An ion approaches a metal surface with constant normal speed u, turns instantaneously at time s = 0 without changing its charge state, and departs with constant normal speed w. At height z above the turning plane, a charged ion is neutralised at the rate A·exp(−a·z), so A is the rate at the turning plane and 1/a is the decay length. A neutralised particle is not ionised again. The time s is negative on the inbound leg and positive on the outbound leg, and the ion is charged at the start, infinitely far away.

G is the kinetic energy of the incident ion. With A, a, the ion mass, the directions of motion and the ratio of outgoing to incident speed fixed, u and w grow as √G. The probability of leaving charged is then exp(−B/√G), where B = (A/a)·√G·(1/u + 1/w) does not depend on G.
-/

open Real

namespace IonSurvivalAtASurfaceWith

/-- On the inbound leg, the time derivative of the survival probability exp(−(A/(a·u))·exp(a·u·s)) is minus the neutralisation rate A·exp(a·u·s) times this probability. -/
theorem inbound_survival_satisfies_rate_equation (A a u s : ℝ) (hA : 0 < A) (ha : 0 < a) (hu : 0 < u) :
    deriv (fun s ↦ exp ((-A) / (a * u) * exp (a * u * s))) s = (-A) * exp (a * u * s) * exp ((-A) / (a * u) * exp (a * u * s)) := by
  have hder : HasDerivAt (fun s ↦ exp ((-A) / (a * u) * exp (a * u * s))) _ s :=
    (((hasDerivAt_id' _).const_mul (a * u)).exp.const_mul ((-A) / (a * u))).exp
  rw [hder.deriv]
  field_simp

/-- On the outbound leg, the time derivative of the survival probability exp(−(A/a)·(1/u + (1 − exp(−a·w·s))/w)) is minus the neutralisation rate A·exp(−a·w·s) times this probability. -/
theorem outbound_survival_satisfies_rate_equation (A a u w s : ℝ) (hA : 0 < A) (ha : 0 < a) (hu : 0 < u) (hw : 0 < w) :
    deriv (fun s ↦ exp ((-(A / a)) * (1 / u + (1 - exp ((-a) * w * s)) / w))) s = (-A) * exp ((-a) * w * s) * exp ((-(A / a)) * (1 / u + (1 - exp ((-a) * w * s)) / w)) := by
  have hder : HasDerivAt (fun s ↦ exp ((-(A / a)) * (1 / u + (1 - exp ((-a) * w * s)) / w))) _ s :=
    ((((((hasDerivAt_id' _).const_mul ((-a) * w)).exp.const_sub 1).div_const w).const_add (1 / u)).const_mul (-(A / a))).exp
  rw [hder.deriv]
  field_simp

/-- The energy G times the derivative with respect to G of the logarithm of the final survival probability, −B/√G, equals B/(2√G). -/
theorem energy_mul_deriv_log_survival (B G : ℝ) (hB : 0 < B) (hG : 0 < G) :
    G * deriv (fun G ↦ (-B) / √G) G = B / (2 * √G) := by
  have hder : HasDerivAt (fun G ↦ (-B) / √G) _ G :=
    (hasDerivAt_const _ (-B)).fun_div ((hasDerivAt_id' _).sqrt (by positivity)) (by positivity)
  rw [hder.deriv]
  field_simp
  rw [Real.sq_sqrt (by positivity)]
  ring

end IonSurvivalAtASurfaceWith
